import Mathlib

/-!
# Lowering of a grain-boundary barrier by a voltage

In p-type polysilicon, holes meet an energy barrier at the plane boundary between two grains. The boundary holds a fixed positive sheet charge, compensated by hole-free layers on both sides. Both grains have the same permittivity and the same uniform density of ionised acceptors; outside the layers they are neutral and field-free.

E0 is the barrier height at zero voltage. U = qV is the energy a hole loses in passing from neutral grain 1 to neutral grain 2, where q is the elementary charge and V the voltage across the boundary, positive when grain 1 is at the higher potential. For U up to 4·E0, the barrier is E0·(1 − U/(4·E0))² for holes from grain 1 (the emission barrier) and E0·(1 + U/(4·E0))² for holes from grain 2.
-/

open Real

namespace LoweringOfAGrainBoundaryBarrier

/-- The barrier for holes from grain 2 minus the barrier for holes from grain 1 equals U, the energy qV. -/
theorem barrier_difference_eq_voltage_energy (U E0 : ℝ) (hU : 0 < U) (hE0 : 0 < E0) :
    E0 * (1 + U / (4 * E0)) ^ 2 - E0 * (1 - U / (4 * E0)) ^ 2 = U := by
  field_simp
  ring

/-- The emission barrier equals the zero-voltage barrier minus half of U, plus the quadratic term U²/(16·E0). -/
theorem emission_barrier_expansion (U E0 : ℝ) (hU : 0 < U) (hE0 : 0 < E0) :
    E0 * (1 - U / (4 * E0)) ^ 2 = E0 - U / 2 + U ^ 2 / (16 * E0) := by
  field_simp
  ring

/-- The derivative of the emission barrier with respect to U is −(1 − U/(4·E0))/2. -/
theorem deriv_emission_barrier (U E0 : ℝ) (hU : 0 < U) (hE0 : 0 < E0) :
    deriv (fun U ↦ E0 * (1 - U / (4 * E0)) ^ 2) U = (-(1 - U / (4 * E0))) / 2 := by
  have hder : HasDerivAt (fun U ↦ E0 * (1 - U / (4 * E0)) ^ 2) _ U :=
    ((((hasDerivAt_id' _).div_const (4 * E0)).const_sub 1).fun_pow 2).const_mul E0
  rw [hder.deriv]
  grind

end LoweringOfAGrainBoundaryBarrier
